import Mathlib

/-!
# The Utsumi–Ichimaru local-field factor: decompositions and values at twice the Fermi wave number

The static local-field factor of an unpolarised three-dimensional electron gas at zero temperature is taken in the Utsumi–Ichimaru form G = R+P·L, with R = AQ⁴+BQ²+C and P = AQ⁴+(B+8A/3)Q²−C. Q is the wave number divided by the Fermi wave number, and L = ((4−Q²)/(4Q))·ln|(2+Q)/(2−Q)|, with L(2) = 0. The premises are G/Q² → γ₀ as Q → 0 and G → D as Q → ∞. They give B = 9γ₀/16−3D/64−16A/15 and C = −3γ₀/4+9D/16−16A/5, which the theorems take as given.

As, Bs, Cs are A, B, C; Bsol, Csol are these solved values; gs is γ₀; Ds is D; Rs, Ps are R, P. ell stands for L but is treated as any real number. Gtwo is the two-function model G₀ (the case A = 0), and hs is the function h multiplying A. G2s and P2s are G and P at Q = 2.
-/

open Real

namespace TheUtsumiIchimaruLocalFieldFactor

/-- For Q > 0, the Utsumi–Ichimaru form equals Bu + Cv + Aw, with u = Q²(1 + L), v = 1 − L and w = Q⁴ + (Q⁴ + 8Q²/3)L. -/
theorem local_field_factor_as_sum_of_three_basis_functions (Q As Bs Cs ell : ℝ) (hQ : 0 < Q) :
    As * Q ^ 4 + Bs * Q ^ 2 + Cs + (As * Q ^ 4 + (Bs + 8 * As / 3) * Q ^ 2 - Cs) * ell = Bs * Q ^ 2 * (1 + ell) + Cs * (1 - ell) + As * (Q ^ 4 + (Q ^ 4 + 8 * Q ^ 2 / 3) * ell) := by
  ring

/-- With the solved values of B and C, the polynomial R at Q = 2, which is G(2) since L vanishes there, equals 3γ₀/2 + 3D/8 + 128A/15. -/
theorem local_field_factor_at_twice_fermi_wave_number (As gs Ds G2s : ℝ) (eG2s : G2s = 3 * gs / 2 + 3 * Ds / 8 + 128 * As / 15) :
    As * 2 ^ 4 + (9 * gs / 16 - 3 * Ds / 64 - 16 * As / 15) * 2 ^ 2 + ((-3) * gs / 4 + 9 * Ds / 16 - 16 * As / 5) = G2s := by
  subst eG2s
  ring

end TheUtsumiIchimaruLocalFieldFactor
